import Mathlib

/-!
# Elovich uptake: dependence on barrier and temperature

Water irreversibly hydroxylates the reactive sites of a flat, uniform surface at constant temperature T and pressure p. The rate is first order in p, site depletion is neglected, and the surface is bare at time t = 0. The barrier per site is EE + ww·θ, where θ is the fraction of sites converted, EE the barrier at zero coverage and ww the increase of the barrier per unit of θ. The coverage is then θ = ln(1 + u)/(b·ww), with u = b·ww·XX·exp(−b·EE) and b = 1/(k_B·T). Here XX = A·p·t, where A is the rate prefactor per unit pressure, taken as independent of temperature and coverage. The reduced barrier is z = b·EE, so that u = (ww·XX/EE)·z·exp(−z).
-/

open Real

namespace ElovichUptakeDependenceOnBarrierAnd

/-- The derivative of the Elovich coverage θ with respect to the zero-coverage barrier EE is −u/((1 + u)·ww), where u = b·ww·XX·exp(−b·EE). -/
theorem deriv_coverage_wrt_zero_coverage_barrier (b ww EE XX : ℝ) (hb : 0 < b) (hww : 0 < ww) (hEE : 0 < EE) (hXX : 0 < XX) :
    deriv (fun EE ↦ log (1 + b * ww * XX * exp ((-b) * EE)) / (b * ww)) EE = (-b) * ww * XX * exp ((-b) * EE) / (1 + b * ww * XX * exp ((-b) * EE)) / ww := by
  have hder : HasDerivAt (fun EE ↦ log (1 + b * ww * XX * exp ((-b) * EE)) / (b * ww)) _ EE :=
    (((((hasDerivAt_id' _).const_mul (-b)).exp.const_mul (b * ww * XX)).const_add 1).log (by positivity)).div_const (b * ww)
  rw [hder.deriv]
  field_simp

/-- For a positive reduced barrier z, the derivative of ln(z·exp(−z)) with respect to z is 1/z − 1. -/
theorem deriv_log_reduced_barrier_mul_exp_neg (z : ℝ) (hz : 0 < z) :
    deriv (fun z ↦ log (z * exp (-z))) z = 1 / z - 1 := by
  have hder : HasDerivAt (fun z ↦ log (z * exp (-z))) _ z :=
    ((hasDerivAt_id' _).fun_mul (hasDerivAt_id' _).fun_neg.exp).log (by positivity)
  rw [hder.deriv]
  field_simp
  ring

end ElovichUptakeDependenceOnBarrierAnd
